import Mathlib

/-!
# Steady-state droop of a DRAM word-line supply under periodic row activation

The word-line supply VPP of a DRAM is held on a linear reservoir capacitor Cs, recharged continuously by a pump modelled as a constant open-circuit voltage Vs in series with a constant resistance Rs. The only load is row activations at period T, each removing a fixed charge Q instantaneously. The droop is Vs minus the rail voltage V. The variable t is the time since an activation, and ds is the droop just after that activation. Further, q = Q/Cs is the droop added by one activation, and x = T/(Rs·Cs) is the period in units of the recharge time constant, so waiting one period multiplies the droop by exp(−x). In the steady state the droop peaks just after each activation, and its time average is q/x.
-/

open Real

namespace SteadyStateDroopOfADram

/-- The rail voltage V(t) = Vs − ds·exp(−t/(Rs·Cs)) satisfies the charging equation between activations: the capacitor current Cs·dV/dt equals the pump current (Vs − V)/Rs. -/
theorem exponential_recovery_satisfies_charging_equation (t ds Rs Cs Vs : ℝ) (ht : 0 < t) (hds : 0 < ds) (hRs : 0 < Rs) (hCs : 0 < Cs)
    (hVs : 0 < Vs) :
    Cs * deriv (fun t ↦ Vs - ds * exp ((-t) / (Rs * Cs))) t = (Vs - (Vs - ds * exp ((-t) / (Rs * Cs)))) / Rs := by
  have hder : HasDerivAt (fun t ↦ Vs - ds * exp ((-t) / (Rs * Cs))) _ t :=
    (((hasDerivAt_id' _).fun_neg.div_const (Rs * Cs)).exp.const_mul ds).const_sub Vs
  rw [hder.deriv]
  field_simp
  ring

/-- A droop of q/(exp(x) − 1) just before an activation is reproduced after one cycle, in which the activation adds q and the recovery multiplies the sum by exp(−x). -/
theorem steady_droop_before_activation_is_fixed_point (q x : ℝ) (hq : 0 < q) (hx : 0 < x) (hne : exp x - 1 ≠ 0) :
    exp (-x) * (q / (exp x - 1) + q) = q / (exp x - 1) := by
  simp only [Real.exp_add, Real.exp_sub, Real.exp_neg]
  field_simp
  ring

/-- Adding the step q to the steady droop q/(exp(x) − 1) just before an activation gives q/(1 − exp(−x)), the steady droop just after it. -/
theorem steady_droop_after_activation (q x : ℝ) (hq : 0 < q) (hx : 0 < x) (hne : exp x - 1 ≠ 0) (hne1 : 1 - exp (-x) ≠ 0) :
    q / (exp x - 1) + q = q / (1 - exp (-x)) := by
  simp only [Real.exp_add, Real.exp_sub, Real.exp_neg]
  field_simp
  ring

/-- The ratio x/(1 − exp(−x)) of peak to mean steady droop has derivative (1 − (1 + x)·exp(−x))/(1 − exp(−x))² with respect to x, for x > 0. -/
theorem deriv_peak_to_mean_droop_ratio (x : ℝ) (hx : 0 < x) (hne : 1 - exp (-x) ≠ 0) (hne1 : (1 - exp (-x)) ^ 2 ≠ 0) :
    deriv (fun x ↦ x / (1 - exp (-x))) x = (1 - (1 + x) * exp (-x)) / (1 - exp (-x)) ^ 2 := by
  have hder : HasDerivAt (fun x ↦ x / (1 - exp (-x))) _ x :=
    (hasDerivAt_id' _).fun_div ((hasDerivAt_id' _).fun_neg.exp.const_sub 1) hne
  rw [hder.deriv]
  ring

end SteadyStateDroopOfADram
